import Mathlib

/-!
# Van der Waals adhesion of a sphere on a hemispherical asperity (Rumpf model)

A rigid sphere of radius b sits centred above a hemispherical asperity of radius r on a flat carrier, separated from the apex by a gap z. For non-retarded, pairwise additive van der Waals attraction with Hamaker constant A, the Derjaguin approximation gives the adhesion force

F = (A/6)·[r·b/((r+b)·z²) + b/(z+r)²],

taken here as the model. The first term comes from the asperity, the second from the half-space beneath. On a flat carrier the force is F₀ = (A/6)·b/z². The theorems omit the common factor A/6.

With x = r/z and p = b/z, the reduced force F/F₀ is f(x) = x/(x+p) + 1/(1+x)². Derivatives are taken with respect to x at fixed p. The variable w is x + 2/3, and log is the natural logarithm.
-/

open Real

namespace VanDerWaalsAdhesionOfA

/-- The adhesion force divided by the flat-carrier force equals x/(x+p) + 1/(1+x)², with x = r/z and p = b/z. -/
theorem force_ratio_in_reduced_lengths (r z b : ℝ) (hr : 0 < r) (hz : 0 < z) (hb : 0 < b) :
    (r * b / ((r + b) * z ^ 2) + b / (z + r) ^ 2) / (b / z ^ 2) = r / z / (r / z + b / z) + 1 / (1 + r / z) ^ 2 := by
  field_simp

/-- At zero asperity radius, x = 0, the slope of the reduced force with respect to x is −(2 − 1/p). -/
theorem reduced_force_slope_at_zero_asperity_radius (p : ℝ) (hp : 0 < p) (hne : 0 + p ≠ 0) (hne1 : (1 + 0) ^ 2 ≠ 0) :
    deriv (fun x ↦ x / (x + p) + 1 / (1 + x) ^ 2) 0 = -(2 - 1 / p) := by
  have hder : HasDerivAt (fun x ↦ x / (x + p) + 1 / (1 + x) ^ 2) _ 0 :=
    ((hasDerivAt_id' _).fun_div ((hasDerivAt_id' _).add_const p) (by positivity)).fun_add ((hasDerivAt_const _ 1).fun_div (((hasDerivAt_id' _).const_add 1).fun_pow 2) (by positivity))
  rw [hder.deriv]
  field_simp
  ring

/-- The expression x(1+x)² − x, which is the value of p at which the asperity and the half-space contribute equally, factors as x²(x+2). -/
theorem equal_terms_cubic_factored (x : ℝ) (hx : 0 < x) :
    x * (1 + x) ^ 2 - x = x ^ 2 * (x + 2) := by
  ring

/-- Substituting x = w − 2/3 turns the cubic x²(x+2) of the equal-contribution condition into w³ − 4w/3 + 16/27. -/
theorem equal_terms_cubic_in_depressed_form (w : ℝ) (hw : 0 < w) :
    (w - 2 / 3) ^ 2 * (w - 2 / 3 + 2) = w ^ 3 - 4 * w / 3 + 16 / 27 := by
  ring

/-- For x > 0, the slope of the reduced force with respect to the reduced asperity radius x is p/(x+p)² − 2/(1+x)³. -/
theorem reduced_force_slope (x p : ℝ) (hx : 0 < x) (hp : 0 < p) :
    deriv (fun x ↦ x / (x + p) + 1 / (1 + x) ^ 2) x = p / (x + p) ^ 2 - 2 / (1 + x) ^ 3 := by
  have hder : HasDerivAt (fun x ↦ x / (x + p) + 1 / (1 + x) ^ 2) _ x :=
    ((hasDerivAt_id' _).fun_div ((hasDerivAt_id' _).add_const p) (by positivity)).fun_add ((hasDerivAt_const _ 1).fun_div (((hasDerivAt_id' _).const_add 1).fun_pow 2) (by positivity))
  rw [hder.deriv]
  field_simp
  ring

/-- Let Q = p(1+x)³/(2(x+p)²), the ratio of the rising term p/(x+p)² to the falling term 2/(1+x)³ in the slope of the reduced force. The derivative of log Q with respect to x is (x + 3p − 2)/((1+x)(x+p)). -/
theorem log_derivative_of_slope_term_ratio (x p : ℝ) (hx : 0 < x) (hp : 0 < p) :
    deriv (fun x ↦ log (p * (1 + x) ^ 3 / (2 * (x + p) ^ 2))) x = (x + 3 * p - 2) / ((1 + x) * (x + p)) := by
  have hder : HasDerivAt (fun x ↦ log (p * (1 + x) ^ 3 / (2 * (x + p) ^ 2))) _ x :=
    (((((hasDerivAt_id' _).const_add 1).fun_pow 3).const_mul p).fun_div ((((hasDerivAt_id' _).add_const p).fun_pow 2).const_mul 2) (by positivity)).log (by positivity)
  rw [hder.deriv]
  field_simp
  ring

/-- The adhesion force divided by A/6 equals (r/z²)·[b/(b+r) + b/R₁], where the length R₁ = r(z+r)²/z² does not involve the particle radius b. -/
theorem force_in_terms_of_particle_radius_scales (r z b : ℝ) (hr : 0 < r) (hz : 0 < z) (hb : 0 < b) :
    r * b / ((r + b) * z ^ 2) + b / (z + r) ^ 2 = r / z ^ 2 * (b / (b + r) + b / (r * (z + r) ^ 2 / z ^ 2)) := by
  field_simp
  ring

end VanDerWaalsAdhesionOfA
